import Mathlib

/-!
# Additive uptake on an electrode with Langmuir kinetics and a Nernst layer in series

An additive in a jet crosses a Nernst layer and adsorbs irreversibly, with Langmuir kinetics, on an initially clean electrode. The flow is incompressible and axisymmetric, with radial velocity As·r·z; z is the distance from the electrode, r the distance from the jet axis and As the jet strength. Ds is the diffusion coefficient, c0 the bulk concentration, dl the Nernst layer thickness, ks the adsorption rate constant, Gm the adsorbed amount per area at saturation, th the fractional coverage, tt the time and Dn the Damköhler number ks·Gm·dl/Ds. With wall concentration c_s, the Nernst flux is Ds·(c0−c_s)/dl and the attachment flux is ks·Gm·(1−th)·c_s. For a quasi-steady layer these are equal, and reaching coverage th takes t_qs = −t_k·ln(1−th) + t_d·th, with kinetic time t_k = 1/(ks·c0) and delivery time t_d = Gm·dl/(Ds·c0).
-/

open Real

namespace AdditiveUptakeOnAnElectrodeWith

/-- The radial velocity v_r = As·r·z and the axial velocity v_z = −As·z² satisfy the axisymmetric continuity equation (1/r)·∂(r·v_r)/∂r = −∂v_z/∂z. -/
theorem stagnation_flow_satisfies_continuity (z r As : ℝ) (hz : 0 < z) (hr : 0 < r) (hAs : 0 < As) :
    deriv (fun r ↦ r * (As * r * z)) r / r = -deriv (fun z ↦ (-As) * z ^ 2) z := by
  have hder1 : HasDerivAt (fun r ↦ r * (As * r * z)) _ r :=
    (hasDerivAt_id' _).fun_mul (((hasDerivAt_id' _).const_mul As).mul_const z)
  have hder2 : HasDerivAt (fun z ↦ (-As) * z ^ 2) _ z :=
    ((hasDerivAt_id' _).fun_pow 2).const_mul (-As)
  rw [hder1.deriv, hder2.deriv]
  field_simp
  ring

/-- The profile p = exp(−As·z³/(3·Ds)) satisfies Ds·dp/dz = −As·z²·p, the steady convection-diffusion equation for the concentration gradient. -/
theorem gradient_profile_solves_steady_convection_diffusion (z As Ds : ℝ) (hz : 0 < z) (hAs : 0 < As) (hDs : 0 < Ds) :
    Ds * deriv (fun z ↦ exp ((-As) * z ^ 3 / (3 * Ds))) z = (-As) * z ^ 2 * exp ((-As) * z ^ 3 / (3 * Ds)) := by
  have hder : HasDerivAt (fun z ↦ exp ((-As) * z ^ 3 / (3 * Ds))) _ z :=
    ((((hasDerivAt_id' _).fun_pow 3).const_mul (-As)).div_const (3 * Ds)).exp
  rw [hder.deriv]
  field_simp
  ring

/-- At the wall concentration c_s = c0/(1 + Dn·(1−th)), the Nernst flux equals the attachment flux. -/
theorem wall_concentration_balances_nernst_and_attachment_fluxes (Ds ks Gm dl c0 th : ℝ) (hDs : 0 < Ds) (hks : 0 < ks) (hGm : 0 < Gm) (hdl : 0 < dl)
    (hc0 : 0 < c0) (hth : 0 < th) (hne : 1 + ks * Gm * dl / Ds * (1 - th) ≠ 0) :
    Ds * (c0 - c0 / (1 + ks * Gm * dl / Ds * (1 - th))) / dl = ks * Gm * (1 - th) * c0 / (1 + ks * Gm * dl / Ds * (1 - th)) := by
  grind

/-- At the wall concentration c_s = c0/(1 + Dn·(1−th)), the attachment flux equals c0 divided by the sum of the transport resistance dl/Ds and the surface resistance 1/(ks·Gm·(1−th)). -/
theorem flux_eq_concentration_over_series_resistances (Ds ks Gm dl c0 th : ℝ) (hDs : 0 < Ds) (hks : 0 < ks) (hGm : 0 < Gm) (hdl : 0 < dl)
    (hc0 : 0 < c0) (hth : 0 < th) (hne : 1 + ks * Gm * dl / Ds * (1 - th) ≠ 0)
    (hne1 : dl / Ds + 1 / (ks * Gm * (1 - th)) ≠ 0) (hne2 : ks * Gm * (1 - th) ≠ 0) :
    ks * Gm * (1 - th) * c0 / (1 + ks * Gm * dl / Ds * (1 - th)) = c0 / (dl / Ds + 1 / (ks * Gm * (1 - th))) := by
  grind

/-- The derivative of the dimensionless quasi-steady time −ln(1−th) + Dn·th with respect to the coverage th is (1 + Dn·(1−th))/(1−th). -/
theorem deriv_dimensionless_uptake_time_wrt_coverage (Dn th : ℝ) (hDn : 0 < Dn) (hth : 0 < th) (hne : 1 - th ≠ 0) :
    deriv (fun th ↦ (-log (1 - th)) + Dn * th) th = (1 + Dn * (1 - th)) / (1 - th) := by
  have hder : HasDerivAt (fun th ↦ (-log (1 - th)) + Dn * th) _ th :=
    (((hasDerivAt_id' _).const_sub 1).log hne).fun_neg.fun_add ((hasDerivAt_id' _).const_mul Dn)
  rw [hder.deriv]
  field_simp

/-- As an algebraic identity, tt equals t_qs minus dl/(Ds·c0) times Gm·th − (Ds/dl)·(c0·tt + ln(1−th)/ks). The latter expression is the adsorbed amount per area less the time-integrated Nernst flux. -/
theorem time_eq_quasi_steady_time_sub_correction (Ds ks Gm dl c0 tt th : ℝ) (hDs : 0 < Ds) (hks : 0 < ks) (hGm : 0 < Gm) (hdl : 0 < dl)
    (hc0 : 0 < c0) (htt : 0 < tt) (hth : 0 < th) :
    (-log (1 - th)) / (ks * c0) + Gm * dl * th / (Ds * c0) - dl / (Ds * c0) * (Gm * th - Ds / dl * (c0 * tt + log (1 - th) / ks)) = tt := by
  field_simp
  ring

/-- The diffusion time of the layer, dl²/Ds, divided by t_k + t_d equals (c0·dl/Gm)·Dn/(1 + Dn). -/
theorem ratio_of_diffusion_time_to_kinetic_plus_delivery_time (Ds ks Gm dl c0 : ℝ) (hDs : 0 < Ds) (hks : 0 < ks) (hGm : 0 < Gm) (hdl : 0 < dl)
    (hc0 : 0 < c0) :
    dl ^ 2 / Ds / (1 / (ks * c0) + Gm * dl / (Ds * c0)) = c0 * dl / Gm * (ks * Gm * dl / Ds) / (1 + ks * Gm * dl / Ds) := by
  field_simp

end AdditiveUptakeOnAnElectrodeWith
